import Mathlib

/-!
# Third-moment slope between two particle-size scanners with size-dependent noise

Two scanners read a particle of true diameter ξ as x = ξ+δ and y = a+bξ+ε. At each size the errors are independent with zero mean; their variances may depend on size. Sizes have mean μ, standard deviation σ and third central moment κ≠0. With centred readings X and Y, the third-moment slope is b₃ = E[XY²]/E[X²Y] = b(1+hy)/(1+hx). Here hx and hy are the covariances of ξ with the conditional variances of δ and ε/b respectively, divided by κ; q scales both. Further, bs=b, us=ξ−μ, ds=δ, es=ε, and cs=σ/μ is the relative width. The theorems take bs, hx, hy and cs positive.

For lognormal sizes, E[ξⁿ] = μⁿ(1+cs²)^(n(n−1)/2). If also δ has variance s²+r²ξ² (noise floor s, relative noise r), then hx=Gr² with gain G = 1+2/(cs²(3+cs²)), and the least-squares slope is b/(1+λ) with λ = s²/σ²+r²(1+cs²)/cs².
-/

open Real

namespace ThirdMomentSlopeBetweenTwoParticle

/-- For the centred readings X = us + ds and Y = bs·us + es, the product X²Y expands into bs·us³, bs·us·ds² and four terms that each contain an error to the first power. -/
theorem centred_product_xxy_expansion (bs us ds es : ℝ) (hbs : 0 < bs) :
    (us + ds) ^ 2 * (bs * us + es) = bs * us ^ 3 + bs * us * ds ^ 2 + us ^ 2 * es + 2 * bs * us ^ 2 * ds + 2 * us * ds * es + ds ^ 2 * es := by
  ring

/-- For the same centred readings, the product XY² expands into bs²·us³, us·es² and four terms that each contain an error to the first power. -/
theorem centred_product_xyy_expansion (bs us ds es : ℝ) (hbs : 0 < bs) :
    (us + ds) * (bs * us + es) ^ 2 = bs ^ 2 * us ^ 3 + us * es ^ 2 + bs ^ 2 * us ^ 2 * ds + 2 * bs * us ^ 2 * es + 2 * bs * us * ds * es + ds * es ^ 2 := by
  ring

/-- With hx and hy both scaled by q, the slope ratio b₃/b = (1 + q·hy)/(1 + q·hx) has derivative hy − hx with respect to q at q = 0. -/
theorem slope_ratio_first_order_coefficient (hx hy : ℝ) (hhx : 0 < hx) (hhy : 0 < hy) (hne : 1 + 0 * hx ≠ 0) :
    deriv (fun q ↦ (1 + q * hy) / (1 + q * hx)) 0 = hy - hx := by
  have hder : HasDerivAt (fun q ↦ (1 + q * hy) / (1 + q * hx)) _ 0 :=
    (((hasDerivAt_id' _).mul_const hy).const_add 1).fun_div (((hasDerivAt_id' _).mul_const hx).const_add 1) (by positivity)
  rw [hder.deriv]
  ring

/-- The relative shift of the slope, (1 + hy)/(1 + hx) − 1, equals the first-order term hy − hx minus the remainder hx·(hy − hx)/(1 + hx). -/
theorem relative_shift_eq_first_order_minus_remainder (hx hy : ℝ) (hhx : 0 < hx) (hhy : 0 < hy) :
    (1 + hy) / (1 + hx) - 1 = hy - hx - hx * (hy - hx) / (1 + hx) := by
  field_simp
  ring

/-- The expression (1 + cs²)³ − 3(1 + cs²) + 2, which is κ/μ³ written with the lognormal moments, equals cs⁴(3 + cs²). -/
theorem lognormal_third_central_moment_simplification (cs : ℝ) (hcs : 0 < cs) :
    (1 + cs ^ 2) ^ 3 - 3 * (1 + cs ^ 2) + 2 = cs ^ 4 * (3 + cs ^ 2) := by
  ring

/-- The lognormal gain G = 1 + 2/(cs²(3 + cs²)) equals (1 + cs²)(2 + cs²)/(cs²(3 + cs²)). -/
theorem lognormal_gain_factored_form (cs : ℝ) (hcs : 0 < cs) :
    1 + 2 / (cs ^ 2 * (3 + cs ^ 2)) = (1 + cs ^ 2) * (2 + cs ^ 2) / (cs ^ 2 * (3 + cs ^ 2)) := by
  field_simp
  ring

/-- The lognormal gain G divided by (1 + cs²)/cs², the coefficient of r² in the least-squares term λ, equals (2 + cs²)/(3 + cs²). -/
theorem lognormal_gain_over_least_squares_coefficient (cs : ℝ) (hcs : 0 < cs) :
    (1 + 2 / (cs ^ 2 * (3 + cs ^ 2))) / ((1 + cs ^ 2) / cs ^ 2) = (2 + cs ^ 2) / (3 + cs ^ 2) := by
  field_simp
  ring

end ThirdMomentSlopeBetweenTwoParticle
